import Mathlib

/-!
# Loss of stored interstitials from implant damage with emission, recapture and diffusion to the surface

An implant leaves a sheet of interstitial clusters at depth sL below a semiconductor surface. During annealing it stores sQ interstitials per unit area, initially sQ0. Each is emitted with probability sn per unit time. Recapture per unit area and time is sk·Csym·sQ, where sk is the capture coefficient per stored interstitial and Csym is the concentration of free interstitials at the sheet. Free interstitials have diffusivity sD.

The premises are constant coefficients, zero sheet thickness, a perfectly absorbing surface, no trapping between sheet and surface, no net flux going deeper, and quasi-steady diffusion. The flux to the surface is then sD·Csym/sL.

Capture balances emission at the concentration sn/sk. The symbol sF stands for sD·(sn/sk)/sL, the flux to the surface at that concentration, and sa stands for sk·sL/sD. All these quantities are positive, and log is the natural logarithm.
-/

open Real

namespace LossOfStoredInterstitialsFromImplant

/-- At the free concentration Csym = (sn/sk)·a·sQ/(1 + a·sQ), with a = sk·sL/sD, emission minus recapture equals the diffusive flux sD·Csym/sL to the surface. -/
theorem net_release_eq_flux_to_surface (sQ sn sk sD sL Csym : ℝ) (hsQ : 0 < sQ) (hsn : 0 < sn) (hsk : 0 < sk) (hsD : 0 < sD)
    (hsL : 0 < sL) (eCsym : Csym = sn / sk * (sk * sL / sD) * sQ / (1 + sk * sL / sD * sQ)) :
    sn * sQ - sk * Csym * sQ = sD * Csym / sL := by
  subst eCsym
  field_simp
  ring

/-- The flux sD·(sn/sk)/sL, taken at the concentration where capture balances emission, times the recapture parameter sk·sL/sD equals the emission rate sn. -/
theorem flux_at_balance_mul_recapture_parameter_eq_emission_rate (sn sk sD sL : ℝ) (hsn : 0 < sn) (hsk : 0 < sk) (hsD : 0 < sD) (hsL : 0 < sL) :
    sD * (sn / sk) / sL * (sk * sL / sD) = sn := by
  field_simp

/-- At the free concentration Csym = (sn/sk)·a·sQ/(1 + a·sQ), with a = sk·sL/sD, recapture minus emission equals −sn·sQ/(1 + a·sQ). The net loss is thus the fraction 1/(1 + a·sQ) of the gross emission. -/
theorem net_loss_eq_fraction_of_gross_emission (sQ sn sk sD sL Csym : ℝ) (hsQ : 0 < sQ) (hsn : 0 < sn) (hsk : 0 < sk) (hsD : 0 < sD)
    (hsL : 0 < sL) (eCsym : Csym = sn / sk * (sk * sL / sD) * sQ / (1 + sk * sL / sD * sQ)) :
    (-sn) * sQ + sk * Csym * sQ = (-sn) * sQ / (1 + sk * sL / sD * sQ) := by
  subst eCsym
  field_simp
  ring

/-- Let t(sQ) = (sQ0 − sQ + log(sQ0/sQ)/sa)/sF be the time at which the store reaches sQ. Where dt/dsQ is nonzero, its reciprocal, the rate of change of the store, equals −sF·sa·sQ/(1 + sa·sQ). -/
theorem reciprocal_deriv_of_anneal_time_eq_rate_law (sQ sQ0 sa sF : ℝ) (hsQ : 0 < sQ) (hsQ0 : 0 < sQ0) (hsa : 0 < sa) (hsF : 0 < sF)
    (hne : deriv (fun sQ ↦ (sQ0 - sQ + log (sQ0 / sQ) / sa) / sF) sQ ≠ 0) :
    1 / deriv (fun sQ ↦ (sQ0 - sQ + log (sQ0 / sQ) / sa) / sF) sQ = (-sF) * sa * sQ / (1 + sa * sQ) := by
  have hder : HasDerivAt (fun sQ ↦ (sQ0 - sQ + log (sQ0 / sQ) / sa) / sF) _ sQ :=
    (((hasDerivAt_id' _).const_sub sQ0).fun_add ((((hasDerivAt_const _ sQ0).fun_div (hasDerivAt_id' _) (by positivity)).log (by positivity)).div_const sa)).div_const sF
  rw [hder.deriv]
  grind

end LossOfStoredInterstitialsFromImplant
